import Mathlib

/-!
# SiF₃ fraction and residence time in a well-mixed ion source

Pure SiF₄ flows into a well-mixed volume, where electron impact drives the irreversible first-order chain SiF₄ → SiF₃ → SiF₂. All species leave with the same residence time t. The rate constants p (SiF₄ → SiF₃) and q (SiF₃ → SiF₂), each the electron density times a rate coefficient, stay fixed as t varies. Ionisation losses, recombination and wall reactions are neglected.

The symbols af, bf and cf denote the steady-state densities of SiF₄, SiF₃ and SiF₂ divided by the total density of silicon-bearing molecules. Their closed forms are taken as hypotheses: af = 1/(1 + pt), bf = pt/((1 + pt)(1 + qt)) and cf = qt·bf. The symbol w is the ratio q/p, and 1/(1 + √w)² is the peak value of bf, reached at t = 1/√(pq). All of p, q, t and w are positive.
-/

open Real

namespace SifFractionAndResidenceTimeIn

/-- The closed-form SiF₄ fraction satisfies its steady-state balance: the loss by dissociation and outflow, (p + 1/t)·af, equals the feed term 1/t. -/
theorem sif4_fraction_satisfies_steady_state_balance (p t af : ℝ) (hp : 0 < p) (ht : 0 < t) (eaf : af = 1 / (1 + p * t)) :
    (p + 1 / t) * af = 1 / t := by
  subst eaf
  field_simp
  ring

/-- The closed-form fractions satisfy the steady-state balance of SiF₃: its formation from SiF₄, p·af, equals its loss by dissociation and outflow, (q + 1/t)·bf. -/
theorem sif3_fraction_satisfies_steady_state_balance (p q t af bf : ℝ) (hp : 0 < p) (hq : 0 < q) (ht : 0 < t) (eaf : af = 1 / (1 + p * t))
    (ebf : bf = p * t / ((1 + p * t) * (1 + q * t))) :
    p * af = (q + 1 / t) * bf := by
  subst ebf eaf
  field_simp
  ring

/-- The closed-form fractions of SiF₄, SiF₃ and SiF₂ add up to one. -/
theorem silicon_fractions_sum_to_one (p q t af bf cf : ℝ) (hp : 0 < p) (hq : 0 < q) (ht : 0 < t) (eaf : af = 1 / (1 + p * t))
    (ebf : bf = p * t / ((1 + p * t) * (1 + q * t))) (ecf : cf = q * t * bf) :
    af + bf + cf = 1 := by
  subst ecf ebf eaf
  field_simp
  ring

/-- The reciprocal of the SiF₃ fraction equals 1 + q/p + 1/(pt) + qt. -/
theorem reciprocal_sif3_fraction_expansion (p q t bf : ℝ) (hp : 0 < p) (hq : 0 < q) (ht : 0 < t)
    (ebf : bf = p * t / ((1 + p * t) * (1 + q * t))) :
    1 / bf = 1 + q / p + 1 / (p * t) + q * t := by
  subst ebf
  field_simp
  ring

/-- At fixed rate constants, the derivative of the SiF₃ fraction with respect to the residence time t is p(1 − pqt²)/((1 + pt)²(1 + qt)²). -/
theorem sif3_fraction_deriv_residence_time (p q t : ℝ) (hp : 0 < p) (hq : 0 < q) (ht : 0 < t) :
    deriv (fun t ↦ p * t / ((1 + p * t) * (1 + q * t))) t = p * (1 - p * q * t ^ 2) / ((1 + p * t) ^ 2 * (1 + q * t) ^ 2) := by
  have hder : HasDerivAt (fun t ↦ p * t / ((1 + p * t) * (1 + q * t))) _ t :=
    ((hasDerivAt_id' _).const_mul p).fun_div ((((hasDerivAt_id' _).const_mul p).const_add 1).fun_mul (((hasDerivAt_id' _).const_mul q).const_add 1)) (by positivity)
  rw [hder.deriv]
  ring

/-- The expression 1/(1 + √w)² for the peak SiF₃ fraction has the derivative −1/(√w·(1 + √w)³) with respect to the ratio of rate constants w. -/
theorem peak_sif3_fraction_deriv_rate_ratio (w : ℝ) (hw : 0 < w) :
    deriv (fun w ↦ 1 / (1 + √w) ^ 2) w = (-1) / (√w * (1 + √w) ^ 3) := by
  have hder : HasDerivAt (fun w ↦ 1 / (1 + √w) ^ 2) _ w :=
    (hasDerivAt_const _ 1).fun_div ((((hasDerivAt_id' _).sqrt (by positivity)).const_add 1).fun_pow 2) (by positivity)
  rw [hder.deriv]
  field_simp
  ring

end SifFractionAndResidenceTimeIn
